import Mathlib

/-!
# Equalisation of a resistive DRAM bitline pair

Two identical, uniform DRAM bitlines have distributed resistance and capacitance, with no inductance or leakage. At one end, an equaliser of resistance ra joins them, and a precharge device of resistance rb ties each to an ideal rail at voltage vr. The far ends are open. The position x is the distance from the switches divided by the line length, so x = 0 at the switches and x = 1 at the open ends. The voltages of the two lines at a given position are v1 and v2. Each line has total capacitance ca to fixed potentials, and cb is the total capacitance between the lines. The difference v1 − v2 decays in modes of shape cos(k(1 − x)), with dimensionless wavenumber k. The theorems take v1, v2, vr, ra, rb, ca, cb and k as positive.
-/

open Real

namespace EqualisationOfAResistiveDramBitline

/-- The charges per unit x on the two lines, ca·v1 + cb·(v1 − v2) and ca·v2 + cb·(v2 − v1), differ by the differential capacitance ca + 2·cb times the voltage difference v1 − v2. -/
theorem charge_difference_eq_differential_capacitance_mul_voltage_difference (v1 v2 ca cb : ℝ) (hv1 : 0 < v1) (hv2 : 0 < v2) (hca : 0 < ca) (hcb : 0 < cb) :
    ca * v1 + cb * (v1 - v2) - (ca * v2 + cb * (v2 - v1)) = (ca + 2 * cb) * (v1 - v2) := by
  ring

/-- At the switch end, the currents leaving the two lines through the equaliser and their precharge devices differ by (v1 − v2)·(2/ra + 1/rb). The rail voltage cancels. -/
theorem switch_current_difference_eq_conductance_mul_voltage_difference (v1 v2 vr ra rb : ℝ) (hv1 : 0 < v1) (hv2 : 0 < v2) (hvr : 0 < vr) (hra : 0 < ra)
    (hrb : 0 < rb) :
    (v1 - v2) / ra + (v1 - vr) / rb - ((v2 - v1) / ra + (v2 - vr) / rb) = (v1 - v2) * (2 / ra + 1 / rb) := by
  ring

/-- The derivative of the mode shape cos(k(1 − x)) with respect to x equals k·sin k at the switch end, x = 0. -/
theorem mode_slope_at_switch_end (k : ℝ) (hk : 0 < k) :
    deriv (fun x ↦ cos (k * (1 - x))) 0 = k * sin k := by
  have hder : HasDerivAt (fun x ↦ cos (k * (1 - x))) _ 0 :=
    (((hasDerivAt_id' _).const_sub 1).const_mul k).cos
  rw [hder.deriv]
  ring

/-- At the switch end, the mean of the currents leaving the two lines equals the offset of their mean voltage from the rail, (v1 + v2)/2 − vr, divided by the precharge resistance rb. The equaliser resistance cancels. -/
theorem mean_switch_current_eq_common_mode_offset_div_precharge_resistance (v1 v2 vr ra rb : ℝ) (hv1 : 0 < v1) (hv2 : 0 < v2) (hvr : 0 < vr) (hra : 0 < ra)
    (hrb : 0 < rb) :
    ((v1 - v2) / ra + (v1 - vr) / rb + ((v2 - v1) / ra + (v2 - vr) / rb)) / 2 = ((v1 + v2) / 2 - vr) / rb := by
  ring

end EqualisationOfAResistiveDramBitline
